import Mathlib

/-!
# Thermal oxidation of silicon in a mixture of oxygen and water vapour

O₂ and H₂O together oxidise a flat, initially bare silicon wafer. Each diffuses through the oxide of thickness x in a quasi-steady state and reacts at the silicon interface at first order, independently of the other.

For either oxidant, Dif is the diffusivity, kr the interface rate constant, Cs the dissolved concentration at the outer surface, Ci the concentration at the interface, and nn the number of oxidant molecules built into a unit volume of oxide.

In time t, oxygen alone would grow oxide by x² + ld·x = gd·t, and water alone by x² + lw·x = gw·t. The sum gd + gw is ss. The lengths a1 and a2 are means of ld and lw: a1 weights them by gd and gw, a2 by gw and gd. The growth law of the mixture is ss·t = x² + a1·x − K·log(1 + 2x/a2), with K = gd·gw·(ld − lw)²/(2·ss²).
-/

open Real

namespace ThermalOxidationOfSiliconInA

/-- With the interface concentration Ci = Dif·Cs/(Dif + kr·x), the diffusive flux through the oxide equals the reaction flux at the silicon interface. -/
theorem diffusive_flux_eq_reaction_flux (x Dif kr Cs Ci : ℝ) (hx : 0 < x) (hDif : 0 < Dif) (hkr : 0 < kr) (hCs : 0 < Cs)
    (eCi : Ci = Dif * Cs / (Dif + kr * x)) :
    Dif * (Cs - Ci) / x = kr * Ci := by
  subst eCi
  field_simp
  ring

/-- For this interface concentration, the reaction flux divided by nn, which is the growth rate due to one oxidant, equals B/(2x + A) with B = 2·Dif·Cs/nn and A = 2·Dif/kr. -/
theorem single_oxidant_growth_rate (x Dif kr Cs nn Ci : ℝ) (hx : 0 < x) (hDif : 0 < Dif) (hkr : 0 < kr) (hCs : 0 < Cs)
    (hnn : 0 < nn) (eCi : Ci = Dif * Cs / (Dif + kr * x)) :
    kr * Ci / nn = 2 * Dif * Cs / nn / (2 * x + 2 * Dif / kr) := by
  subst eCi
  field_simp
  ring

/-- The growth rates due to oxygen and water add up to ss·(2x + a2)/((2x + ld)·(2x + lw)). -/
theorem sum_of_growth_rates_as_single_fraction (x gd gw ld lw ss a2 : ℝ) (hx : 0 < x) (hgd : 0 < gd) (hgw : 0 < gw) (hld : 0 < ld)
    (hlw : 0 < lw) (ess : ss = gd + gw) (ea2 : a2 = (gd * lw + gw * ld) / ss) :
    gd / (2 * x + ld) + gw / (2 * x + lw) = ss * (2 * x + a2) / ((2 * x + ld) * (2 * x + lw)) := by
  subst ea2 ess
  field_simp
  ring

/-- The sum of the lengths ld and lw, less the mean a2, equals the mean a1. -/
theorem sum_of_lengths_sub_a2_eq_a1 (gd gw ld lw ss a1 a2 : ℝ) (hgd : 0 < gd) (hgw : 0 < gw) (hld : 0 < ld) (hlw : 0 < lw)
    (ess : ss = gd + gw) (ea1 : a1 = (gd * ld + gw * lw) / ss)
    (ea2 : a2 = (gd * lw + gw * ld) / ss) :
    ld + lw - a2 = a1 := by
  subst ea2 ea1 ess
  field_simp
  ring

/-- When gw is zero, the right-hand side of the growth law of the mixture reduces to x² + ld·x, the expression for oxygen alone. -/
theorem mixture_growth_law_rhs_without_water (x gd ld lw : ℝ) (hx : 0 < x) (hgd : 0 < gd) (hld : 0 < ld) (hlw : 0 < lw)
    (hne : gd + 0 ≠ 0) (hne1 : 2 * (gd + 0) ^ 2 ≠ 0)
    (hne2 : (gd * lw + 0 * ld) / (gd + 0) ≠ 0) :
    x ^ 2 + (gd * ld + 0 * lw) / (gd + 0) * x - gd * 0 * (ld - lw) ^ 2 / (2 * (gd + 0) ^ 2) * log (1 + 2 * x / ((gd * lw + 0 * ld) / (gd + 0))) = x ^ 2 + ld * x := by
  field_simp
  ring

end ThermalOxidationOfSiliconInA
